import Mathlib

/-!
# Space-warp weight and squared distances in a Gaussian model of H₂

In variational Monte Carlo, the space warp drags each electron along with a displaced nucleus, by a weight built here from f(r) = r⁻⁴. Consider H₂ in atomic units, with protons A and B clamped on the z axis at coordinates ZA and ZB, and electrons 1 and 2 at (x1, y1, z1) and (x2, y2, z2). The symbols qA1, qA2, qB1 and qB2 are squared distances from the named proton to the numbered electron, so f at the distance between A and electron 1 is 1/qA1². The symbol wA1 is the weight of proton A at electron 1.

The model trial function is Ψ = φA(1)φB(2) + φB(1)φA(2), where φA and φB are Gaussians of exponent α centred on the protons. The ratio of its second term to its first is exp[−α(qB1 + qA2 − qA1 − qB2)].
-/

open Real

namespace SpaceWarpWeightAndSquaredDistances

/-- If electron 1 is on neither proton, the weight wA1 = qB1²/(qA1² + qB1²) equals the inverse fourth power of its distance to A, divided by the sum of the inverse fourth powers of its distances to A and B. -/
theorem warp_weight_eq_normalized_inverse_fourth_power (x1 y1 z1 ZA ZB qA1 qB1 wA1 : ℝ) (hne : qA1 ^ 2 + qB1 ^ 2 ≠ 0)
    (hne1 : 1 / qA1 ^ 2 + 1 / qB1 ^ 2 ≠ 0) (hne2 : qA1 ^ 2 ≠ 0) (hne3 : qB1 ^ 2 ≠ 0)
    (eqA1 : qA1 = x1 ^ 2 + y1 ^ 2 + (z1 - ZA) ^ 2)
    (eqB1 : qB1 = x1 ^ 2 + y1 ^ 2 + (z1 - ZB) ^ 2)
    (ewA1 : wA1 = qB1 ^ 2 / (qA1 ^ 2 + qB1 ^ 2)) :
    wA1 = 1 / qA1 ^ 2 / (1 / qA1 ^ 2 + 1 / qB1 ^ 2) := by
  subst ewA1 eqB1 eqA1
  grind

/-- Assigning electron 1 to B and electron 2 to A, instead of 1 to A and 2 to B, changes the sum of the two squared electron–proton distances by 2(ZB − ZA)(z2 − z1). -/
theorem squared_distance_sum_change_under_electron_exchange (x1 y1 z1 x2 y2 z2 ZA ZB qA1 qA2 qB1 qB2 : ℝ)
    (eqA1 : qA1 = x1 ^ 2 + y1 ^ 2 + (z1 - ZA) ^ 2)
    (eqA2 : qA2 = x2 ^ 2 + y2 ^ 2 + (z2 - ZA) ^ 2)
    (eqB1 : qB1 = x1 ^ 2 + y1 ^ 2 + (z1 - ZB) ^ 2)
    (eqB2 : qB2 = x2 ^ 2 + y2 ^ 2 + (z2 - ZB) ^ 2) :
    qB1 + qA2 - qA1 - qB2 = 2 * (ZB - ZA) * (z2 - z1) := by
  subst eqB2 eqB1 eqA2 eqA1
  ring

end SpaceWarpWeightAndSquaredDistances
